import Mathlib

/-!
# Dopant incorporation limited by the Fermi level

A uniform, neutral semiconductor layer is in equilibrium with a gas that supplies dopants. The dopants are dilute and fully ionised, with one elementary charge each. The electron and hole densities n and p obey Boltzmann statistics, with n p = n_i², where n_i is the density of each in the undoped crystal. C is the dopant concentration in the layer, and C_i is the value it would have with the same gas if the Fermi level were held at its position in the undoped crystal.

In the first theorem s = C_i/n_i, and the incorporation law is C/n_i = s/√(1 + s). The second theorem concerns an acceptor to which the donor condition C n = C_i n_i is wrongly applied, in place of C p = C_i n_i. There q = C_i/n_i and wq = p/n_i, so that n/n_i = 1/wq and C/n_i = q·wq.
-/

open Real

namespace DopantIncorporationLimitedByTheFermi

/-- The local order of incorporation, d ln C/d ln C_i at fixed n_i, is (2 + s)/(2(1 + s)). -/
theorem local_order_of_dopant_incorporation (s : ℝ) (hs : 0 < s) :
    s * deriv (fun s ↦ log (s / √(1 + s))) s = (2 + s) / (2 * (1 + s)) := by
  have hder : HasDerivAt (fun s ↦ log (s / √(1 + s))) _ s :=
    ((hasDerivAt_id' _).fun_div (((hasDerivAt_id' _).const_add 1).sqrt (by positivity)) (by positivity)).log (by positivity)
  rw [hder.deriv]
  field_simp
  rw [Real.sq_sqrt (by positivity)]
  ring

/-- With the donor condition wrongly applied to an acceptor, the hole density p = n_i/√(1 − C_i/n_i) satisfies the neutrality condition p − n = C for C_i below n_i. -/
theorem acceptor_neutrality_under_wrong_donor_condition (q wq : ℝ) (hq : 0 < q) (hne : √(1 - q) ≠ 0) (hne1 : wq ≠ 0) (ewq : wq = 1 / √(1 - q)) :
    wq - 1 / wq = q * wq := by
  subst ewq
  grind

end DopantIncorporationLimitedByTheFermi
